import Mathlib

/-!
# Voltage exponent of a SiON/HfSiO gate stack

A SiON/HfSiO stack breaks down when all cells of one straight column are defective. Cells fail independently, with a low defect probability that is a power of time over a generation time. The generation times scale as V^(−k1) in SiON and V^(−k2) in HfSiO, where V is the stack voltage. b1 is the SiON time exponent per cell times the number of SiON cells in a column, b2 the HfSiO time exponent per cell, and xx the number of HfSiO cells in a column, taken as continuous. The Weibull slope is b1 + b2·xx, and the scale time of breakdown varies as V^(−m).

For three measured stacks, f1, f2, f3 are the Weibull slopes, h1, h2, h3 the voltage exponents m, and g1, g2, g3 positive fit weights. Dg is the sum of the products gj·fj, and Mg is the mean of the hj with weights gj·fj.
-/

open Real

namespace VoltageExponentOfASionHfsio

/-- The derivative of the weighted voltage exponent with respect to the measured exponent h1 of the first stack is g1·f1/Dg. -/
theorem deriv_weighted_exponent_wrt_measured_exponent (g1 g2 g3 f1 f2 f3 h1 h2 h3 Dg : ℝ) (hg1 : 0 < g1) (hg2 : 0 < g2) (hg3 : 0 < g3)
    (hf1 : 0 < f1) (hf2 : 0 < f2) (hf3 : 0 < f3) (hh1 : 0 < h1) (hh2 : 0 < h2) (hh3 : 0 < h3)
    (eDg : Dg = g1 * f1 + g2 * f2 + g3 * f3) :
    deriv (fun h1 ↦ (g1 * f1 * h1 + g2 * f2 * h2 + g3 * f3 * h3) / (g1 * f1 + g2 * f2 + g3 * f3)) h1 = g1 * f1 / Dg := by
  subst eDg
  have hder : HasDerivAt (fun h1 ↦ (g1 * f1 * h1 + g2 * f2 * h2 + g3 * f3 * h3) / (g1 * f1 + g2 * f2 + g3 * f3)) _ h1 :=
    ((((hasDerivAt_id' _).const_mul (g1 * f1)).add_const (g2 * f2 * h2)).add_const (g3 * f3 * h3)).div_const (g1 * f1 + g2 * f2 + g3 * f3)
  rw [hder.deriv]
  ring

/-- The derivative of the weighted voltage exponent with respect to the Weibull slope f1 of the first stack is g1·(h1 − Mg)/Dg. -/
theorem deriv_weighted_exponent_wrt_weibull_slope (g1 g2 g3 f1 f2 f3 h1 h2 h3 Dg Mg : ℝ) (hg1 : 0 < g1) (hg2 : 0 < g2) (hg3 : 0 < g3)
    (hf1 : 0 < f1) (hf2 : 0 < f2) (hf3 : 0 < f3) (hh1 : 0 < h1) (hh2 : 0 < h2) (hh3 : 0 < h3)
    (eDg : Dg = g1 * f1 + g2 * f2 + g3 * f3)
    (eMg : Mg = (g1 * f1 * h1 + g2 * f2 * h2 + g3 * f3 * h3) / Dg) :
    deriv (fun f1 ↦ (g1 * f1 * h1 + g2 * f2 * h2 + g3 * f3 * h3) / (g1 * f1 + g2 * f2 + g3 * f3)) f1 = g1 * (h1 - Mg) / Dg := by
  subst eMg eDg
  have hder : HasDerivAt (fun f1 ↦ (g1 * f1 * h1 + g2 * f2 * h2 + g3 * f3 * h3) / (g1 * f1 + g2 * f2 + g3 * f3)) _ f1 :=
    (((((hasDerivAt_id' _).const_mul g1).mul_const h1).add_const (g2 * f2 * h2)).add_const (g3 * f3 * h3)).fun_div ((((hasDerivAt_id' _).const_mul g1).add_const (g2 * f2)).add_const (g3 * f3)) (by positivity)
  rw [hder.deriv]
  field_simp

end VoltageExponentOfASionHfsio
